import Mathlib

/-!
# Algebraic steps in Migdal's theory of Landau–Pomeranchuk suppression

An electron (energy En, mass m) emits a photon of energy k = y·En among static, uncorrelated, screened nuclei (number density ns, charge number Zs). Premises: ħ = c = 1, first order in the fine-structure constant als, ultrarelativistic electrons, small angles, vacuum photon dispersion, leading order in Ls = ln(m × screening length).

kx and px are the photon's and outgoing electron's transverse momenta along one axis. My = y(1−y)En, and nuy = y²m²/(2My) is the minimal energy mismatch of emission. qh is the mean squared transverse momentum transfer per length, with Coulomb logarithm Ls·xis. Scattering acts as an oscillator of complex frequency (1−i)ω, with wsq = ω² = qh·y²/(4My). ssq = nuy²/(16wsq) is Migdal's parameter s squared. Xr is the radiation length, 1/Xr = 4als³·Zs²·ns·Ls/m². Ay = 1+(1−y)² weights helicity-conserving emission, and wps is the plasma frequency.
-/

open Real

namespace AlgebraicStepsInMigdalSTheory

/-- With energies expanded to second order in mass and transverse momentum, and transverse momenta along one axis, the photon–electron pair's energy exceeds the parent's by p²/(2My) + nuy, where p = (1−y)kx − y·px is the relative momentum. -/
theorem energy_mismatch_in_relative_momentum (y En m kx px My nuy : ℝ) (hy : 0 < y) (hEn : 0 < En) (hm : 0 < m) (hkx : 0 < kx)
    (hpx : 0 < px) (hne : 2 * My ≠ 0) (hne1 : 2 * (1 - y) * En ≠ 0)
    (eMy : My = y * (1 - y) * En) (enuy : nuy = y ^ 2 * m ^ 2 / (2 * My)) :
    kx ^ 2 / (2 * y * En) + (px ^ 2 + m ^ 2) / (2 * (1 - y) * En) - ((kx + px) ^ 2 + m ^ 2) / (2 * En) = ((1 - y) * kx - y * px) ^ 2 / (2 * My) + nuy := by
  subst enuy eMy
  grind

/-- The formation time 1/nuy equals 2En(En−k)/(m²k). -/
theorem formation_time_in_terms_of_energies (y En m My nuy : ℝ) (hy : 0 < y) (hEn : 0 < En) (hm : 0 < m) (hne : 2 * My ≠ 0)
    (hne1 : nuy ≠ 0) (eMy : My = y * (1 - y) * En) (enuy : nuy = y ^ 2 * m ^ 2 / (2 * My)) :
    1 / nuy = 2 * En * (En - y * En) / (m ^ 2 * y * En) := by
  subst enuy eMy
  field_simp

/-- The product of the photon energy k, the coupling and normalisation 4π·als/(8En·k(En−k)), the phase-space factor 1/(2π), a factor 2 for the two time orderings and the spin-sum factor 2/(y²(1−y)) equals als/My². -/
theorem emission_rate_prefactor (y En als My : ℝ) (hy : 0 < y) (hEn : 0 < En) (hals : 0 < als)
    (hne : y ^ 2 * (1 - y) ≠ 0) (hne1 : 8 * En * y * En * (1 - y) * En ≠ 0)
    (hne2 : My ^ 2 ≠ 0) (eMy : My = y * (1 - y) * En) :
    y * En * (4 * π * als / (8 * En * y * En * (1 - y) * En)) / (2 * π) * 2 * 2 / (y ^ 2 * (1 - y)) = als / My ^ 2 := by
  subst eMy
  field_simp
  ring

/-- The square of Migdal's parameter equals k·m⁴/(16En(En−k)·qh). -/
theorem migdal_parameter_sq_in_terms_of_momentum_transfer (y En m qh My nuy wsq ssq : ℝ) (hy : 0 < y) (hEn : 0 < En) (hm : 0 < m) (hqh : 0 < qh)
    (hne : 2 * My ≠ 0) (hne1 : 4 * My ≠ 0) (hne2 : 16 * wsq ≠ 0)
    (hne3 : 16 * En * (En - y * En) * qh ≠ 0) (eMy : My = y * (1 - y) * En)
    (enuy : nuy = y ^ 2 * m ^ 2 / (2 * My)) (ewsq : wsq = qh * y ^ 2 / (4 * My))
    (essq : ssq = nuy ^ 2 / (16 * wsq)) :
    ssq = y * En * m ^ 4 / (16 * En * (En - y * En) * qh) := by
  subst essq ewsq enuy eMy
  field_simp
  ring

/-- The square of My·ω equals the square of y²m²/(8s), where s is Migdal's parameter. -/
theorem oscillator_scale_in_terms_of_migdal_parameter (y En m qh My nuy wsq ssq : ℝ) (hy : 0 < y) (hEn : 0 < En) (hm : 0 < m) (hqh : 0 < qh)
    (hne : 2 * My ≠ 0) (hne1 : 4 * My ≠ 0) (hne2 : 16 * wsq ≠ 0) (hne3 : 64 * ssq ≠ 0)
    (eMy : My = y * (1 - y) * En) (enuy : nuy = y ^ 2 * m ^ 2 / (2 * My))
    (ewsq : wsq = qh * y ^ 2 / (4 * My)) (essq : ssq = nuy ^ 2 / (16 * wsq)) :
    My ^ 2 * wsq = (y ^ 2 * m ^ 2) ^ 2 / (64 * ssq) := by
  subst essq ewsq enuy eMy
  field_simp
  ring

/-- The mean squared transverse momentum transfer per length, 8π·ns·Zs²·als²·Ls·xis, equals 2π·m²·xis/als times the inverse radiation length 4als³·Zs²·ns·Ls/m². -/
theorem momentum_transfer_in_terms_of_radiation_length (m xis als ns Zs Ls : ℝ) (hm : 0 < m) (hxis : 0 < xis) (hals : 0 < als) (hns : 0 < ns)
    (hZs : 0 < Zs) (hLs : 0 < Ls) :
    8 * π * ns * Zs ^ 2 * als ^ 2 * Ls * xis = 2 * π * m ^ 2 * xis / als * (4 * als ^ 3 * Zs ^ 2 * ns * Ls / m ^ 2) := by
  field_simp
  ring

/-- With qh = 2π·m²·xis/(als·Xr), the square of Migdal's parameter, nuy²/(16ω²), equals k·E_LPM/(8En(En−k)·xis), where E_LPM = als·m²·Xr/(4π). -/
theorem migdal_parameter_sq_in_terms_of_lpm_energy (y En m Xr xis als : ℝ) (hy : 0 < y) (hEn : 0 < En) (hm : 0 < m) (hXr : 0 < Xr)
    (hxis : 0 < xis) (hals : 0 < als)
    (hne : 16 * (2 * π * m ^ 2 * xis / (als * Xr) * y ^ 2 / (4 * (y * (1 - y) * En))) ≠ 0)
    (hne1 : 2 * (y * (1 - y) * En) ≠ 0) (hne2 : 4 * (y * (1 - y) * En) ≠ 0)
    (hne3 : 8 * En * (En - y * En) * xis ≠ 0) :
    (y ^ 2 * m ^ 2 / (2 * (y * (1 - y) * En))) ^ 2 / (16 * (2 * π * m ^ 2 * xis / (als * Xr) * y ^ 2 / (4 * (y * (1 - y) * En)))) = y * En * (als * m ^ 2 * Xr / (4 * π)) / (8 * En * (En - y * En) * xis) := by
  field_simp
  ring

/-- The factor (y² + 2Ay)/3, which is the shape of Migdal's spectrum with both suppression functions and xis set to 1, equals the Bethe–Heitler shape 4/3 − 4y/3 + y². -/
theorem unsuppressed_spectrum_has_bethe_heitler_shape (y Ay : ℝ) (hy : 0 < y) (eAy : Ay = 1 + (1 - y) ^ 2) :
    (y ^ 2 + 2 * Ay) / 3 = 4 / 3 - 4 * y / 3 + y ^ 2 := by
  subst eAy
  ring

/-- The plasma shift wps²/(2k) of the photon's energy, divided by the minimal energy mismatch nuy, equals (1−y)·(En·wps/(m·k))². -/
theorem plasma_shift_relative_to_energy_mismatch (y En m wps My nuy : ℝ) (hy : 0 < y) (hEn : 0 < En) (hm : 0 < m) (hwps : 0 < wps)
    (hne : 2 * My ≠ 0) (hne1 : nuy ≠ 0) (eMy : My = y * (1 - y) * En)
    (enuy : nuy = y ^ 2 * m ^ 2 / (2 * My)) :
    wps ^ 2 / (2 * y * En) / nuy = (1 - y) * (En * wps / (m * y * En)) ^ 2 := by
  subst enuy eMy
  field_simp

end AlgebraicStepsInMigdalSTheory
